import Mathlib

/-!
# Leakage amplification in a floating-body transistor

An n-channel transistor has a contactless p-type body and an n-type heterojunction source. Tunnelling near the drain feeds holes into the body. They escape to the source, which injects electrons; multiplication of these at the drain returns further holes.

Carriers are nondegenerate, injection is low, and the neutral layers are uniform, without recombination and of equal area. Minority densities, divided by their common bias factor, fall linearly with the distance x from the depletion edge in each layer. Body and source have neutral lengths Lb and Ws, acceptor density Na and donor density Nd, and intrinsic densities nb and ns. Dn and Dp are the diffusivities of electrons in the body and holes in the source.

b is the injected electron current per escaping hole current, q the multiplication factor minus one. In steady state (b·q < 1), drain leakage is (1 + b)/(1 − b·q) times the tunnelling current.
-/

open Real

namespace LeakageAmplificationInAFloatingBody

/-- For linear minority-carrier profiles, the ratio of the electron diffusion current in the body to the hole diffusion current in the source is Dn·Nd·Ws·nb² / (Dp·Na·Lb·ns²). -/
theorem electron_to_hole_diffusion_current_ratio (x Dn Dp Nd Na Ws Lb nb ns : ℝ) (hx : 0 < x) (hDn : 0 < Dn) (hDp : 0 < Dp) (hNd : 0 < Nd)
    (hNa : 0 < Na) (hWs : 0 < Ws) (hLb : 0 < Lb) (hnb : 0 < nb) (hns : 0 < ns)
    (hne : Dp * deriv (fun x ↦ ns ^ 2 / Nd * (1 - x / Ws)) x ≠ 0) :
    Dn * deriv (fun x ↦ nb ^ 2 / Na * (1 - x / Lb)) x / (Dp * deriv (fun x ↦ ns ^ 2 / Nd * (1 - x / Ws)) x) = Dn * Nd * Ws * nb ^ 2 / (Dp * Na * Lb * ns ^ 2) := by
  have hder1 : HasDerivAt (fun x ↦ nb ^ 2 / Na * (1 - x / Lb)) _ x :=
    (((hasDerivAt_id' _).div_const Lb).const_sub 1).const_mul (nb ^ 2 / Na)
  have hder2 : HasDerivAt (fun x ↦ ns ^ 2 / Nd * (1 - x / Ws)) _ x :=
    (((hasDerivAt_id' _).div_const Ws).const_sub 1).const_mul (ns ^ 2 / Nd)
  rw [hder1.deriv, hder2.deriv]
  field_simp

/-- The logarithmic derivative of the leakage amplification (1 + b)/(1 − b·q) with respect to ln b, at fixed q, is b·(1 + q) / ((1 + b)·(1 − b·q)). -/
theorem log_sensitivity_of_amplification_to_current_ratio (b q : ℝ) (hb : 0 < b) (hq : 0 < q) (hne : 1 - b * q ≠ 0)
    (hne1 : (1 + b) * (1 - b * q) ≠ 0) :
    deriv (fun b ↦ (1 + b) / (1 - b * q)) b * b * (1 - b * q) / (1 + b) = b * (1 + q) / ((1 + b) * (1 - b * q)) := by
  have hder : HasDerivAt (fun b ↦ (1 + b) / (1 - b * q)) _ b :=
    ((hasDerivAt_id' _).const_add 1).fun_div (((hasDerivAt_id' _).mul_const q).const_sub 1) hne
  rw [hder.deriv]
  field_simp
  ring

/-- In the logarithmic sensitivity of the amplification to b, the numerator b·(1 + q) exceeds the denominator (1 + b)·(1 − b·q) by exactly b·q·(2 + b) − 1, a difference that may have either sign. -/
theorem sensitivity_numerator_sub_denominator (b q : ℝ) (hb : 0 < b) (hq : 0 < q) :
    b * (1 + q) - (1 + b) * (1 - b * q) = b * q * (2 + b) - 1 := by
  ring

end LeakageAmplificationInAFloatingBody
